import Mathlib

/-!
# Schawlow-Townes linewidth of a laser or maser with thermal photons

A single-mode laser or maser runs steadily above threshold, with two-level atoms resonant with the cavity and a fast dipole. Independent white noises drive field and dipole. The phase variance grows as Dd times the elapsed time, giving the spectrum Dd/(Ω² + Dd²/4) per photon at angular frequency offset Ω.

kap = 2π·dc is the decay rate of the mode energy, dc the cold-cavity full width at half maximum in Hz, and nb the thermal photon number of the loss reservoir. nup and nlo are the saturated upper and lower populations, and ne = nb + nup/(nup − nlo). hf is the photon energy hν, pw the total power lost by the coherent field, and n = pw/(hf·kap) its photon number. With gain equal to loss, the total noise strength kap·ne gives Dd = kap·ne/(2n); the linewidth in Hz is Dd/(2π).
-/

open Real

namespace SchawlowTownesLinewidthOfALaser

/-- At the offset Ω = Dd/2, the Lorentzian Dd/(Ω² + Dd²/4) takes half its value at Ω = 0. -/
theorem lorentzian_half_peak_at_half_diffusion_constant (Dd : ℝ) (hDd : 0 < Dd) (hne : 0 ^ 2 + Dd ^ 2 / 4 ≠ 0) :
    Dd / ((Dd / 2) ^ 2 + Dd ^ 2 / 4) = Dd / (0 ^ 2 + Dd ^ 2 / 4) / 2 := by
  ring

/-- The cavity noise strength kap·(nb + 1/2) and the dipole contribution kap·(nlo + nup)/(2(nup − nlo)) add up to kap times the sum of the thermal photon number nb and the spontaneous emission factor nup/(nup − nlo). -/
theorem cavity_plus_dipole_noise_strength (kap nb nlo nup : ℝ) (hkap : 0 < kap) (hnb : 0 < nb) (hnlo : 0 < nlo) (hnup : 0 < nup)
    (hne : 2 * (nup - nlo) ≠ 0) (hne1 : nup - nlo ≠ 0) :
    kap * (nb + 1 / 2) + kap * (nlo + nup) / (2 * (nup - nlo)) = kap * (nb + nup / (nup - nlo)) := by
  field_simp
  ring

/-- With the decay rate kap = 2π·dc and the photon number n = pw/(hf·kap) inserted, the linewidth expression kap·ne/(4πn) equals π·hf·dc²·ne/pw. -/
theorem schawlow_townes_width_in_terms_of_power (dc ne pw hf : ℝ) (hdc : 0 < dc) (hne : 0 < ne) (hpw : 0 < pw) (hhf : 0 < hf) :
    2 * π * dc * ne / (4 * π * (pw / (hf * 2 * π * dc))) = π * hf * dc ^ 2 * ne / pw := by
  field_simp
  ring

end SchawlowTownesLinewidthOfALaser
